import Mathlib

/-!
# The Cauchy relation for high-frequency moduli and the slope of the Yukawa potential

A classical, homogeneous, isotropic fluid has number density n, temperature T, pair potential φ(r) and pair distribution g(r). Write w = n·k_B·T, u1 = 2πn² ∫ g r³ φ′ dr and u2 = 2πn² ∫ g r⁴ φ″ dr, with integrals from 0 to ∞ and primes denoting derivatives with respect to the pair distance r. The following expressions are taken as premises: the pressure is P = w − u1/3, the high-frequency shear modulus is G∞ = w + (u2 + 4·u1)/15, and the high-frequency bulk modulus is K∞ = 5w/3 + (u2 − 2·u1)/9.

Charged colloidal spheres are modelled by the Yukawa potential φ(r) = A·exp(−k·r)/r, with amplitude A and inverse screening length k. The symbol phi is this potential divided by its amplitude, exp(−k·r)/r, and d1 is the derivative of phi with respect to r.
-/

open Real

namespace TheCauchyRelationForHighFrequency

/-- For positive w, u1 and u2, the expressions for the high-frequency moduli satisfy K∞ = (5/3)·G∞ − 2·u1/3. This is the generalised Cauchy relation, whose last term equals 2(P − w). -/
theorem bulk_and_shear_modulus_expressions_satisfy_cauchy_relation (w u1 u2 : ℝ) (hw : 0 < w) (hu1 : 0 < u1) (hu2 : 0 < u2) :
    5 * w / 3 + (u2 - 2 * u1) / 9 = 5 / 3 * (w + (u2 + 4 * u1) / 15) - 2 * u1 / 3 := by
  ring

/-- For positive distance r and inverse screening length k, r times the radial derivative of the unit-amplitude Yukawa potential equals −(1 + k·r) times that potential. -/
theorem yukawa_radial_derivative_identity (r k d1 phi : ℝ) (hr : 0 < r) (hk : 0 < k)
    (ed1 : d1 = deriv (fun r ↦ exp ((-k) * r) / r) r) (ephi : phi = exp ((-k) * r) / r) :
    r * d1 = (-(1 + k * r)) * phi := by
  subst ephi ed1
  have hder : HasDerivAt (fun r ↦ exp ((-k) * r) / r) _ r :=
    ((hasDerivAt_id' _).const_mul (-k)).exp.fun_div (hasDerivAt_id' _) (by positivity)
  rw [hder.deriv]
  field_simp
  ring

end TheCauchyRelationForHighFrequency
